import Mathlib

/-!
# Bonding of two bowed wafers: elastic cost and barrier

Two circular wafers of radius b, bonded over a central disc of radius a, bend as thin isotropic plates with rigidities D1, D2 and Poisson ratio nu. Their curvature changes are x and y; Ds = D1·D2/(D1 + D2). The stress-free curvatures differ by dk, so the gap opens towards the rim.

At radius r, u is the gap minus its stress-free value, and up = du/dr. In the open annulus up = p·r + q/r, with bending energy dens per area; Ac and Bc are the values of p and q for the bonded disc.

The elastic cost per newly bonded area is G0/(1 + bt·s)², with s = a²/b², bt = (1 − nu)/(1 + nu) and G0 = 2·Ds·dk². The work of adhesion per area divided by G0 is om. For equal wafers bowed oppositely by thin films, Ey is Young's modulus, hs the wafer thickness and ff the film force per width.
-/

open Real

namespace BondingOfTwoBowedWafersElastic

/-- The quadratic form D1·x² + D2·y² splits into a term in the rigidity-weighted mean curvature change and a term in the difference x − y. The difference term carries the rigidity D1·D2/(D1 + D2). -/
theorem bending_energy_splits_into_mean_and_difference (D1 D2 x y : ℝ) (hD1 : 0 < D1) (hD2 : 0 < D2) (hx : 0 < x) (hy : 0 < y) :
    D1 * x ^ 2 + D2 * y ^ 2 = (D1 + D2) * ((D1 * x + D2 * y) / (D1 + D2)) ^ 2 + D1 * D2 / (D1 + D2) * (x - y) ^ 2 := by
  field_simp
  ring

/-- For the slope p·r + q/r, the plate bending energy per area equals Ds·[(1 + nu)·p² + (1 − nu)·q²/r⁴]. -/
theorem annulus_bending_energy_density (r Ds nu p q dens up : ℝ) (hr : 0 < r) (hDs : 0 < Ds) (hnu : 0 < nu)
    (edens : dens = Ds * ((1 + nu) * p ^ 2 + (1 - nu) * q ^ 2 / r ^ 4))
    (eup : up = p * r + q / r) :
    Ds / 2 * ((deriv (fun r ↦ p * r + q / r) r + up / r) ^ 2 - 2 * (1 - nu) * deriv (fun r ↦ p * r + q / r) r * up / r) = dens := by
  subst eup edens
  have hder : HasDerivAt (fun r ↦ p * r + q / r) _ r :=
    ((hasDerivAt_id' _).const_mul p).fun_add ((hasDerivAt_const _ q).fun_div (hasDerivAt_id' _) (by positivity))
  rw [hder.deriv]
  field_simp
  ring

/-- With the coefficients Ac and Bc, the slope of u at the bonding front r = a is −dk·a, the value in the closed disc. -/
theorem annulus_slope_matches_disc_at_front (a b dk nu Ac Bc : ℝ) (ha : 0 < a) (hb : 0 < b) (hdk : 0 < dk) (hnu : 0 < nu)
    (hne : (1 - nu) * a ^ 2 + (1 + nu) * b ^ 2 ≠ 0) (hne1 : 1 - nu ≠ 0)
    (eAc : Ac = (-(1 - nu)) * a ^ 2 * dk / ((1 - nu) * a ^ 2 + (1 + nu) * b ^ 2))
    (eBc : Bc = (1 + nu) / (1 - nu) * b ^ 2 * Ac) :
    Ac * a + Bc / a = (-dk) * a := by
  subst eBc eAc
  field_simp
  ring

/-- With the coefficients Ac and Bc, the radial curvature of u at r = b equals −nu times the circumferential curvature, which is the condition of zero radial moment at the free rim. -/
theorem radial_moment_vanishes_at_rim (a b dk nu Ac Bc : ℝ) (ha : 0 < a) (hb : 0 < b) (hdk : 0 < dk) (hnu : 0 < nu)
    (hne : (1 - nu) * a ^ 2 + (1 + nu) * b ^ 2 ≠ 0) (hne1 : 1 - nu ≠ 0)
    (eAc : Ac = (-(1 - nu)) * a ^ 2 * dk / ((1 - nu) * a ^ 2 + (1 + nu) * b ^ 2))
    (eBc : Bc = (1 + nu) / (1 - nu) * b ^ 2 * Ac) :
    Ac - Bc / b ^ 2 = (-nu) * (Ac + Bc / b ^ 2) := by
  subst eBc eAc
  field_simp
  ring

/-- The relative cost 1/(1 + bt·s)² has the derivative −2·bt with respect to the area fraction s at s = 0. -/
theorem initial_slope_of_relative_cost (bt : ℝ) (hbt : 0 < bt) (hne : (1 + bt * 0) ^ 2 ≠ 0) :
    deriv (fun s ↦ 1 / (1 + bt * s) ^ 2) 0 = (-2) * bt := by
  have hder : HasDerivAt (fun s ↦ 1 / (1 + bt * s) ^ 2) _ 0 :=
    (hasDerivAt_const _ 1).fun_div ((((hasDerivAt_id' _).const_mul bt).const_add 1).fun_pow 2) (by positivity)
  rw [hder.deriv]
  ring

/-- At the area fraction s = (1/√om − 1)/bt, the total energy s/(1 + bt·s) − om·s, in units of π·b²·G0, equals (1 − √om)²/bt. -/
theorem total_energy_at_threshold_radius (bt om : ℝ) (hbt : 0 < bt) (hom : 0 < om) (hne : 1 + bt * ((1 / √om - 1) / bt) ≠ 0) :
    (1 / √om - 1) / bt / (1 + bt * ((1 / √om - 1) / bt)) - om * ((1 / √om - 1) / bt) = (1 - √om) ^ 2 / bt := by
  grind

/-- Inserting Stoney's curvature 6(1 − nu)·ff/(Ey·hs²) into the central cost, four times the wafer rigidity times the curvature squared, gives 12(1 − nu)·ff²/((1 + nu)·Ey·hs). -/
theorem central_cost_from_film_force (nu Ey hs ff : ℝ) (hnu : 0 < nu) (hEy : 0 < Ey) (hhs : 0 < hs) (hff : 0 < ff)
    (hne : 12 * (1 - nu ^ 2) ≠ 0) :
    4 * Ey * hs ^ 3 / (12 * (1 - nu ^ 2)) * (6 * (1 - nu) * ff / (Ey * hs ^ 2)) ^ 2 = 12 * (1 - nu) * ff ^ 2 / ((1 + nu) * Ey * hs) := by
  grind

end BondingOfTwoBowedWafersElastic
